import Mathlib

/-!
# Ion-energy window for etching chlorinated silicon

A chlorinated silicon surface receives a fluence F of argon ions of energy E, and no new chlorine. Chlorinated and bare areas lose B(√E − √E_m) and A(√E − √E_s) silicon atoms per ion above their thresholds E_m < E_s. The yields mix by area. Initially there are N₀ chlorine atoms per unit area, and x leave with each silicon atom from chlorinated area. The energy window is set by two demands: at most a fraction d of the chlorine remains, and the depth sputtered from bare silicon is at most f·h, where h is the depth the initial chlorine can carry away.

Symbols: a1 = √E_m, g1 = √E_s − √E_m, L = ln(1/d), q = fB/A, P = xB·g1·F/N₀ (scaled fluence), w = 1/P, z = (√E − √E_m)/g1.
-/

open Real

namespace IonEnergyWindowForEtchingChlorinated

/-- With the scaled upper edge taken as 1 + qw + qw² and the lower edge as Lw, the energy width of the window has the derivative 2·g1·(q√E_s − L√E_m) with respect to w at w = 0. -/
theorem deriv_window_width_at_zero_reciprocal_fluence (q L a1 g1 : ℝ) (hq : 0 < q) (hL : 0 < L) (ha1 : 0 < a1) (hg1 : 0 < g1) :
    deriv (fun w ↦ (a1 + g1 * (1 + q * w + q * w ^ 2)) ^ 2 - (a1 + g1 * L * w) ^ 2) 0 = 2 * g1 * (q * (a1 + g1) - L * a1) := by
  have hder : HasDerivAt (fun w ↦ (a1 + g1 * (1 + q * w + q * w ^ 2)) ^ 2 - (a1 + g1 * L * w) ^ 2) _ 0 :=
    (((((((hasDerivAt_id' _).const_mul q).const_add 1).fun_add (((hasDerivAt_id' _).fun_pow 2).const_mul q)).const_mul g1).const_add a1).fun_pow 2).fun_sub ((((hasDerivAt_id' _).const_mul (g1 * L)).const_add a1).fun_pow 2)
  rw [hder.deriv]
  ring

/-- The expression for the depth sputtered from bare silicon, in units of hA/B, has the derivative P − 1 + e^(−P) with respect to z at the bare-silicon threshold z = 1. -/
theorem deriv_sputtered_depth_at_bare_threshold (P : ℝ) (hP : 0 < P) :
    deriv (fun z ↦ (z - 1) * (P - (1 - exp ((-z) * P)) / z)) 1 = P - 1 + exp (-P) := by
  have hder : HasDerivAt (fun z ↦ (z - 1) * (P - (1 - exp ((-z) * P)) / z)) _ 1 :=
    ((hasDerivAt_id' _).sub_const 1).fun_mul (((((hasDerivAt_id' _).fun_neg.mul_const P).exp.const_sub 1).fun_div (hasDerivAt_id' _) (by positivity)).const_sub P)
  rw [hder.deriv]
  field_simp
  ring

end IonEnergyWindowForEtchingChlorinated
